import Mathlib

/-!
# Algebraic steps for the pressure dependence of a two-channel branching ratio

A molecule decomposes through two irreversible channels with rate coefficients k₁(E), k₂(E) and total k = k₁ + k₂ at internal energy E. Strong collisions of frequency ω, proportional to pressure, restore the Boltzmann distribution f. With I₀ = ∫ f/(ω + k) dE and Iᵢ = ∫ kᵢf/(ω + k) dE, the steady-state branching ratio is I₂/I₁.

Below, w is ω, and wa, wb are two collision frequencies. i0, i1, i2 are I₀, I₁, I₂ for a four-level example. ta and tb are k(E) and k(E′), except in the two-interval example, where ta is a rate constant k₀ and Bcx is the branching ratio. In the Rice–Ramsperger–Kassel (RRK) model with s oscillators, k₂/k₁ above both thresholds is proportional to ((E − E₂)/(E − E₁))^(s−1); x is E, and ea, eb are the channel thresholds E₁, E₂.
-/

open Real

namespace AlgebraicStepsForThePressureDependence

/-- For four energy levels with Boltzmann weights 1/2, 1/4, 1/8, 1/8 and coefficients (k₁, k₂) = (0, 0), (1, 0), (2, 1), (3, 5), the identity ωI₀ + I₁ + I₂ = 1 holds at every positive collision frequency. -/
theorem four_level_collision_and_reaction_probabilities_sum_to_one (w i0 i1 i2 : ℝ) (hw : 0 < w)
    (ei0 : i0 = 1 / (2 * w) + 1 / (4 * (w + 1)) + 1 / (8 * (w + 3)) + 1 / (8 * (w + 8)))
    (ei1 : i1 = 1 / (4 * (w + 1)) + 2 / (8 * (w + 3)) + 3 / (8 * (w + 8)))
    (ei2 : i2 = 1 / (8 * (w + 3)) + 5 / (8 * (w + 8))) :
    w * i0 + i1 + i2 = 1 := by
  subst ei2 ei1 ei0
  field_simp
  ring

/-- For positive collision frequencies wa, wb and a positive total coefficient k, the factor (wa + k)/(wb + k), which reweights the energies of the reacting molecules between the two frequencies, equals 1 − (wb − wa)/(wb + k). -/
theorem reweighting_factor_eq_one_sub_fraction (wa wb ta : ℝ) (hwa : 0 < wa) (hwb : 0 < wb) (hta : 0 < ta) :
    (wa + ta) / (wb + ta) = 1 - (wb - wa) / (wb + ta) := by
  field_simp
  ring

/-- For positive collision frequencies wa, wb and positive total coefficients k = k(E), k′ = k(E′), the term 1/((wb + k)(wa + k′)) minus the same term with the two energies exchanged equals (wb − wa)(k − k′)/((wa + k)(wb + k)(wa + k′)(wb + k′)). -/
theorem energy_exchange_difference_factorises (wa wb ta tb : ℝ) (hwa : 0 < wa) (hwb : 0 < wb) (hta : 0 < ta) (htb : 0 < tb) :
    1 / ((wb + ta) * (wa + tb)) - 1 / ((wb + tb) * (wa + ta)) = (wb - wa) * (ta - tb) / ((wa + ta) * (wb + ta) * (wa + tb) * (wb + tb)) := by
  field_simp
  ring

/-- For two reactive energy intervals of equal Boltzmann weight, with k₁ = k₂ = k₀ in the lower and k₁ = 3k₀, k₂ = k₀ in the upper, the branching ratio I₂/I₁ simplifies to (ω + 3k₀)/(2ω + 5k₀) for positive ω and k₀. -/
theorem two_interval_branching_ratio_closed_form (w ta Bcx : ℝ) (hw : 0 < w) (hta : 0 < ta)
    (eBcx : Bcx = (1 / (w + 2 * ta) + 1 / (w + 4 * ta)) / (1 / (w + 2 * ta) + 3 / (w + 4 * ta))) :
    Bcx = (w + 3 * ta) / (2 * w + 5 * ta) := by
  subst eBcx
  field_simp
  ring

/-- For positive E, E₁, E₂ with E ≠ E₁, the ratio of excess energies (E − E₂)/(E − E₁) in the RRK model has derivative (E₂ − E₁)/(E − E₁)² with respect to E. -/
theorem rrk_excess_energy_ratio_derivative (x ea eb : ℝ) (hx : 0 < x) (hea : 0 < ea) (heb : 0 < eb) (hne : x - ea ≠ 0)
    (hne1 : (x - ea) ^ 2 ≠ 0) :
    deriv (fun x ↦ (x - eb) / (x - ea)) x = (eb - ea) / (x - ea) ^ 2 := by
  have hder : HasDerivAt (fun x ↦ (x - eb) / (x - ea)) _ x :=
    ((hasDerivAt_id' _).sub_const eb).fun_div ((hasDerivAt_id' _).sub_const ea) hne
  rw [hder.deriv]
  ring

end AlgebraicStepsForThePressureDependence
